import Mathlib

/-!
# Degrees of rate control for a surface reaction with gas exchange

A gas reacts at a surface in one irreversible step, and exchange with a feed of fixed pressure replenishes it. The step rate is proportional to the partial pressure at the surface, with rate constant kk, so this pressure is rq / kk. Here rq is the steady reaction rate, given as kk · qq · pin / (qq + bb · kk). The feed pressure is pin, qq is the exchange rate constant, and bb is the fixed factor that converts the surface rate into a rate of pressure change. kk, qq, bb and pin are positive. The degree of rate control of a constant is the derivative of the rate with respect to that constant, multiplied by the constant and divided by the rate, with the other constants and the feed pressure held fixed.
-/

open Real

namespace DegreesOfRateControlForA

/-- At the given reaction rate, the net supply of gas by exchange with the feed equals its consumption by the surface reaction, both expressed as rates of pressure change. -/
theorem steady_rate_satisfies_pressure_balance (kk qq bb pin rq : ℝ) (hkk : 0 < kk) (hqq : 0 < qq) (hbb : 0 < bb) (hpin : 0 < pin)
    (erq : rq = kk * qq * pin / (qq + bb * kk)) :
    qq * (pin - rq / kk) = bb * rq := by
  subst erq
  field_simp
  ring

/-- The degree of rate control of the surface step is qq / (qq + bb · kk). -/
theorem rate_control_of_surface_step (kk qq bb pin rq : ℝ) (hkk : 0 < kk) (hqq : 0 < qq) (hbb : 0 < bb) (hpin : 0 < pin)
    (erq : rq = kk * qq * pin / (qq + bb * kk)) :
    kk * deriv (fun kk ↦ kk * qq * pin / (qq + bb * kk)) kk / rq = qq / (qq + bb * kk) := by
  subst erq
  have hder : HasDerivAt (fun kk ↦ kk * qq * pin / (qq + bb * kk)) _ kk :=
    (((hasDerivAt_id' _).mul_const qq).mul_const pin).fun_div (((hasDerivAt_id' _).const_mul bb).const_add qq) (by positivity)
  rw [hder.deriv]
  field_simp
  ring

/-- The degree of rate control of the gas exchange is bb · kk / (qq + bb · kk). -/
theorem rate_control_of_gas_exchange (kk qq bb pin rq : ℝ) (hkk : 0 < kk) (hqq : 0 < qq) (hbb : 0 < bb) (hpin : 0 < pin)
    (erq : rq = kk * qq * pin / (qq + bb * kk)) :
    qq * deriv (fun qq ↦ kk * qq * pin / (qq + bb * kk)) qq / rq = bb * kk / (qq + bb * kk) := by
  subst erq
  have hder : HasDerivAt (fun qq ↦ kk * qq * pin / (qq + bb * kk)) _ qq :=
    (((hasDerivAt_id' _).const_mul kk).mul_const pin).fun_div ((hasDerivAt_id' _).add_const (bb * kk)) (by positivity)
  rw [hder.deriv]
  field_simp
  ring

end DegreesOfRateControlForA
